import Mathlib

/-!
# Thermal switching threshold of a resistor with activated conduction

A resistor with one uniform absolute temperature t is heated by its own current and loses heat to the ambient, which has the absolute temperature t0. The heat loss is (t − t0)/R_th with a constant thermal resistance R_th. The electrical resistance depends on temperature alone and is proportional to exp(b/t), where b is the activation energy divided by the Boltzmann constant. The dimensionless feedback strength is b(t − t0)/t².

For b > 4 t0, the steady-state voltage has a local maximum as a function of temperature, the threshold voltage. The symbol s is the temperature at this maximum divided by t0. With R₀ as the resistance at t0, the squared threshold voltage is (R₀/R_th)(t0²/b) s² exp(−s).
-/

open Real

namespace ThermalSwitchingThresholdOfAResistor

/-- The derivative of the feedback strength b(t − t0)/t² with respect to the resistor temperature t is b(2 t0 − t)/t³. -/
theorem deriv_feedback_strength (t t0 b : ℝ) (ht : 0 < t) (ht0 : 0 < t0) (hb : 0 < b) :
    deriv (fun t ↦ b * (t - t0) / t ^ 2) t = b * (2 * t0 - t) / t ^ 3 := by
  have hder : HasDerivAt (fun t ↦ b * (t - t0) / t ^ 2) _ t :=
    (((hasDerivAt_id' _).sub_const t0).const_mul b).fun_div ((hasDerivAt_id' _).fun_pow 2) (by positivity)
  rw [hder.deriv]
  field_simp
  ring

/-- At a resistor temperature of twice the ambient temperature, the feedback strength equals b/(4 t0). -/
theorem feedback_strength_at_twice_ambient (t0 b : ℝ) (ht0 : 0 < t0) (hb : 0 < b) :
    b * (2 * t0 - t0) / (2 * t0) ^ 2 = b / (4 * t0) := by
  field_simp
  ring

/-- The derivative of s² exp(−s) with respect to the temperature ratio s is s(2 − s) exp(−s). -/
theorem deriv_sq_mul_exp_neg_temperature_ratio (s : ℝ) (hs : 0 < s) :
    deriv (fun s ↦ s ^ 2 * exp (-s)) s = s * (2 - s) * exp (-s) := by
  have hder : HasDerivAt (fun s ↦ s ^ 2 * exp (-s)) _ s :=
    ((hasDerivAt_id' _).fun_pow 2).fun_mul (hasDerivAt_id' _).fun_neg.exp
  rw [hder.deriv]
  ring

end ThermalSwitchingThresholdOfAResistor
